import Mathlib

/-!
# Product mole fraction and halogen utilization in etching

A pure halogen gas X₂ flows over a solid M and carries it away as a volatile halide MXₘ. The reactor is in steady state, and the halogen leaves only as MXₘ or as X₂. The utilization u is the fraction of the halogen atoms fed that leave in the halide, and m is the number of halogen atoms in one halide molecule, treated here as a positive real number. The mole fraction y is the share of halide molecules among all exhaust molecules. Counting atoms gives y = (2u/m)/(1 − u + 2u/m), which is the starting point here. The last theorem instead lets a fraction d of the unused halogen atoms leave as free X atoms and the rest as X₂.
-/

open Real

namespace ProductMoleFractionAndHalogenUtilization

/-- The mole fraction of the halide in the exhaust equals 2u/(m − (m − 2)u). -/
theorem product_mole_fraction_without_inner_fractions (u m y : ℝ) (hu : 0 < u) (hm : 0 < m) (hne : 1 - u + 2 * u / m ≠ 0)
    (hne1 : m - (m - 2) * u ≠ 0) (ey : y = 2 * u / m / (1 - u + 2 * u / m)) :
    y = 2 * u / (m - (m - 2) * u) := by
  subst ey
  field_simp
  ring

/-- For silicon etched by chlorine to SiCl₄ (m = 4), the mole fraction of the product in the exhaust is u/(2 − u). -/
theorem silicon_tetrachloride_mole_fraction (u : ℝ) (hu : 0 < u) (hne : 1 - u + 2 * u / 4 ≠ 0) (hne1 : 2 - u ≠ 0) :
    2 * u / 4 / (1 - u + 2 * u / 4) = u / (2 - u) := by
  grind

/-- The derivative of the product mole fraction with respect to the utilization u, at fixed m, is 2m/(m − (m − 2)u)². -/
theorem deriv_product_mole_fraction_wrt_utilization (u m : ℝ) (hu : 0 < u) (hm : 0 < m) (hne : 1 - u + 2 * u / m ≠ 0)
    (hne1 : (m - (m - 2) * u) ^ 2 ≠ 0) :
    deriv (fun u ↦ 2 * u / m / (1 - u + 2 * u / m)) u = 2 * m / (m - (m - 2) * u) ^ 2 := by
  have hder : HasDerivAt (fun u ↦ 2 * u / m / (1 - u + 2 * u / m)) _ u :=
    (((hasDerivAt_id' _).const_mul 2).div_const m).fun_div (((hasDerivAt_id' _).const_sub 1).fun_add (((hasDerivAt_id' _).const_mul 2).div_const m)) hne
  rw [hder.deriv]
  field_simp
  ring

/-- The product mole fraction differs from the utilization by y − u = −(m − 2)u(1 − u)/(m − (m − 2)u). -/
theorem product_mole_fraction_sub_utilization (u m y : ℝ) (hu : 0 < u) (hm : 0 < m) (hne : 1 - u + 2 * u / m ≠ 0)
    (hne1 : m - (m - 2) * u ≠ 0) (ey : y = 2 * u / m / (1 - u + 2 * u / m)) :
    y - u = (-(m - 2)) * u * (1 - u) / (m - (m - 2) * u) := by
  subst ey
  grind

/-- The utilization follows from the product mole fraction as u = my/(2 + (m − 2)y). -/
theorem utilization_from_product_mole_fraction (u m y : ℝ) (hu : 0 < u) (hm : 0 < m) (hne : 1 - u + 2 * u / m ≠ 0)
    (hne1 : 2 + (m - 2) * y ≠ 0) (ey : y = 2 * u / m / (1 - u + 2 * u / m)) :
    m * y / (2 + (m - 2) * y) = u := by
  subst ey
  grind

/-- Per X₂ molecule fed, the unused halogen leaves as 2d(1 − u) free atoms and (1 − d)(1 − u) molecules, which together make (1 + d)(1 − u) particles. -/
theorem unused_halogen_particles_per_feed_molecule (u d : ℝ) (hu : 0 < u) (hd : 0 < d) :
    2 * d * (1 - u) + (1 - d) * (1 - u) = (1 + d) * (1 - u) := by
  ring

end ProductMoleFractionAndHalogenUtilization
